import Mathlib

/-!
# Coulomb interaction between periodic copies of a molten-salt slab

A three-dimensional Ewald sum (conducting boundaries, units ε₀ = 1) repeats a neutral ionic slab in a box of cross-section As, height Zs and volume Vs. A unit charge's laterally averaged potential at vertical displacement z is (−|z| + z²/Zs)/(2·As), up to a constant. The copies add the energy ΔU = −M²/(2·As·Zs), where M = Σqᵢzᵢ is the dipole moment and ms = M/Zs stays fixed when heights scale with the box.

Three ions have charges qa, qb, −(qa + qb) at heights za, zb, zc; y is a height in the gap above them.

The slab is modelled as a conductor of volume Vl between its equimolar surfaces, with induced charges at a constant depth lm below each. With th = k_BT, the copies add, to leading order for tall boxes, the free energy ΔF = −th·(Vl − 2·lm·As)/(2·Vs).
-/

open Real

namespace CoulombInteractionBetweenPeriodicCopiesOf

/-- For three ions of zero total charge, the sum of qᵢqⱼ(zᵢ − zⱼ)² over the three pairs equals −M², minus the square of their dipole moment. -/
theorem three_ion_pair_sum_eq_neg_dipole_sq (qa qb za zb zc : ℝ) :
    qa * qb * (za - zb) ^ 2 - qa * (qa + qb) * (za - zc) ^ 2 - qb * (qa + qb) * (zb - zc) ^ 2 = -(qa * za + qb * zb - (qa + qb) * zc) ^ 2 := by
  ring

/-- For three ions of zero total charge, minus the derivative with respect to y of their laterally averaged potential, in the form it takes above all three, equals M/(As·Zs). This field does not depend on y. -/
theorem three_ion_gap_field_eq_dipole_div_volume (y As qa qb za zb zc Zs : ℝ) (hAs : 0 < As) (hZs : 0 < Zs) :
    -deriv (fun y ↦ (qa * ((-(y - za)) + (y - za) ^ 2 / Zs) + qb * ((-(y - zb)) + (y - zb) ^ 2 / Zs) - (qa + qb) * ((-(y - zc)) + (y - zc) ^ 2 / Zs)) / (2 * As)) y = (qa * za + qb * zb - (qa + qb) * zc) / (As * Zs) := by
  have hder : HasDerivAt (fun y ↦ (qa * ((-(y - za)) + (y - za) ^ 2 / Zs) + qb * ((-(y - zb)) + (y - zb) ^ 2 / Zs) - (qa + qb) * ((-(y - zc)) + (y - zc) ^ 2 / Zs)) / (2 * As)) _ y :=
    ((((((hasDerivAt_id' _).sub_const za).fun_neg.fun_add ((((hasDerivAt_id' _).sub_const za).fun_pow 2).div_const Zs)).const_mul qa).fun_add ((((hasDerivAt_id' _).sub_const zb).fun_neg.fun_add ((((hasDerivAt_id' _).sub_const zb).fun_pow 2).div_const Zs)).const_mul qb)).fun_sub ((((hasDerivAt_id' _).sub_const zc).fun_neg.fun_add ((((hasDerivAt_id' _).sub_const zc).fun_pow 2).div_const Zs)).const_mul (qa + qb))).div_const (2 * As)
  rw [hder.deriv]
  ring

/-- Half the derivative of the leading-order free energy ΔF with respect to the area As, at fixed box volume Vs and liquid volume Vl, equals th·lm/(2·Vs). This is the leading correction to the tension per interface. -/
theorem leading_tension_correction_from_copies (As th Vs Vl lm : ℝ) (hAs : 0 < As) (hth : 0 < th) (hVs : 0 < Vs) (hVl : 0 < Vl)
    (hlm : 0 < lm) :
    deriv (fun As ↦ (-th) * (Vl - 2 * lm * As) / (2 * Vs)) As / 2 = th * lm / (2 * Vs) := by
  have hder : HasDerivAt (fun As ↦ (-th) * (Vl - 2 * lm * As) / (2 * Vs)) _ As :=
    ((((hasDerivAt_id' _).const_mul (2 * lm)).const_sub Vl).const_mul (-th)).div_const (2 * Vs)
  rw [hder.deriv]
  ring

/-- The normal virial −Zs·∂ΔU/∂Zs of the energy due to the copies, at fixed area As and fixed scaled dipole moment ms > 0, equals −ΔU. -/
theorem normal_virial_eq_neg_copy_energy (As ms Zs : ℝ) (hAs : 0 < As) (hms : 0 < ms) (hZs : 0 < Zs) :
    (-Zs) * deriv (fun Zs ↦ (-(ms * Zs) ^ 2) / (2 * As * Zs)) Zs = (ms * Zs) ^ 2 / (2 * As * Zs) := by
  have hder : HasDerivAt (fun Zs ↦ (-(ms * Zs) ^ 2) / (2 * As * Zs)) _ Zs :=
    (((hasDerivAt_id' _).const_mul ms).fun_pow 2).fun_neg.fun_div ((hasDerivAt_id' _).const_mul (2 * As)) (by positivity)
  rw [hder.deriv]
  field_simp
  ring

/-- The tangential virial −As·∂ΔU/∂As of the energy due to the copies, at fixed box height Zs and fixed scaled dipole moment ms > 0, equals ΔU. -/
theorem tangential_virial_eq_copy_energy (As ms Zs : ℝ) (hAs : 0 < As) (hms : 0 < ms) (hZs : 0 < Zs) :
    (-As) * deriv (fun As ↦ (-(ms * Zs) ^ 2) / (2 * As * Zs)) As = (-(ms * Zs) ^ 2) / (2 * As * Zs) := by
  have hder : HasDerivAt (fun As ↦ (-(ms * Zs) ^ 2) / (2 * As * Zs)) _ As :=
    (hasDerivAt_const _ (-(ms * Zs) ^ 2)).fun_div (((hasDerivAt_id' _).const_mul 2).mul_const Zs) (by positivity)
  rw [hder.deriv]
  field_simp
  ring

end CoulombInteractionBetweenPeriodicCopiesOf
